import Mathlib

/-!
# Radical profile and relaxation of the carbon-depleted layer in an etched porous low-k film

A porous low-k film is etched, its surface receding at constant speed Vv. Radicals (pore density n₀ at the surface, effective diffusivity D, wall recombination rate kn) diffuse to a sharp front, where their density n vanishes and they strip carbon groups (N per film volume, m radicals each). z is depth below the surface, d the front's depth (damaged-layer thickness), and ell = √(D/k) the recombination length. Quasi-steadily, n/n₀ = sinh((d − z)/ell)/sinh(d/ell).

In the relaxation theorem, d is the steady thickness, and a layer of thickness y grows at Vv·(sinh(d/ell)/sinh(y/ell) − 1).

The last theorem keeps the surface-motion term in the steady radical balance. There z and d are in units of x₀ = Dn₀/(mN·Vv), ep = φn₀/(mN) with open pore fraction φ, ls = x₀/ell, and Qs = √(ls² + ep²/4).
-/

open Real

namespace RadicalProfileAndRelaxationOfThe

/-- The quasi-steady radical profile n/n₀ equals 1 at the surface z = 0. -/
theorem normalized_profile_eq_one_at_surface (d ell : ℝ) (hd : 0 < d) (hell : 0 < ell) :
    sinh ((d - 0) / ell) / sinh (d / ell) = 1 := by
  field_simp
  ring

/-- At the front z = d, minus the depth derivative of the quasi-steady profile n/n₀, which is the radical flux divided by Dn₀, equals 1/(ell·sinh(d/ell)). -/
theorem neg_profile_slope_at_front (d ell : ℝ) (hd : 0 < d) (hell : 0 < ell) :
    -deriv (fun z ↦ sinh ((d - z) / ell) / sinh (d / ell)) d = 1 / (ell * sinh (d / ell)) := by
  have hder : HasDerivAt (fun z ↦ sinh ((d - z) / ell) / sinh (d / ell)) _ d :=
    (((hasDerivAt_id' _).const_sub d).div_const ell).sinh.div_const (sinh (d / ell))
  rw [hder.deriv]
  simp
  ring

/-- Minus the derivative of the layer's growth rate with respect to its thickness y, taken at the steady thickness y = d, equals Vv/(ell·tanh(d/ell)). This is the linearised decay rate of a small deviation from that thickness. -/
theorem linear_relaxation_rate_of_layer_thickness (d ell Vv : ℝ) (hd : 0 < d) (hell : 0 < ell) (hVv : 0 < Vv) :
    -deriv (fun y ↦ Vv * (sinh (d / ell) / sinh (y / ell) - 1)) d = Vv / (ell * tanh (d / ell)) := by
  have hder : HasDerivAt (fun y ↦ Vv * (sinh (d / ell) / sinh (y / ell) - 1)) _ d :=
    (((hasDerivAt_const _ (sinh (d / ell))).fun_div ((hasDerivAt_id' _).div_const ell).sinh (by positivity)).sub_const 1).const_mul Vv
  rw [hder.deriv]
  simp only [Real.sinh_eq, Real.cosh_eq, Real.tanh_eq_sinh_div_cosh]
  field_simp
  ring

/-- For the profile with surface motion, n/n₀ = exp(−ep·z/2)·sinh(Qs·(d − z))/sinh(Qs·d), minus the derivative with respect to the scaled depth z at the front z = d equals Qs·exp(−ep·d/2)/sinh(Qs·d). -/
theorem neg_profile_slope_at_front_with_surface_motion (d ep ls Qs : ℝ) (hd : 0 < d) (hep : 0 < ep) (hls : 0 < ls)
    (eQs : Qs = √(ls ^ 2 + ep ^ 2 / 4)) :
    -deriv (fun z ↦ exp ((-ep) * z / 2) * sinh (√(ls ^ 2 + ep ^ 2 / 4) * (d - z)) / sinh (√(ls ^ 2 + ep ^ 2 / 4) * d)) d = Qs * exp ((-ep) * d / 2) / sinh (Qs * d) := by
  subst eQs
  have hder : HasDerivAt (fun z ↦ exp ((-ep) * z / 2) * sinh (√(ls ^ 2 + ep ^ 2 / 4) * (d - z)) / sinh (√(ls ^ 2 + ep ^ 2 / 4) * d)) _ d :=
    ((((hasDerivAt_id' _).const_mul (-ep)).div_const 2).exp.fun_mul (((hasDerivAt_id' _).const_sub d).const_mul (√(ls ^ 2 + ep ^ 2 / 4))).sinh).div_const (sinh (√(ls ^ 2 + ep ^ 2 / 4) * d))
  rw [hder.deriv]
  simp
  ring

end RadicalProfileAndRelaxationOfThe
